import Mathlib

/-!
# Ion motion in static fields and the mass-to-charge ratio

A non-relativistic ion with mass-to-charge ratio mu1 (mass divided by positive charge) is subject only to the Lorentz force. In the first four theorems it moves in a uniform electric field Ef along x and a uniform magnetic field Bf along z, starting from rest at time zero. Its velocity components at time t are vx and vy. The scaled time is tau = t/√mu1, and wx and wy are the derivatives of the position coordinates x and y with respect to tau, that is, √mu1 times vx and vy.

The last theorem concerns circular paths perpendicular to a uniform magnetic field, without an electric field. There mu2 is the mass-to-charge ratio of a second ion and U is its kinetic energy per charge. The path radius is √(2 · mass-to-charge ratio · kinetic energy per charge) divided by the magnetic field.
-/

open Real

namespace IonMotionInStaticFieldsAnd

/-- The velocity components vx = (Ef/Bf) sin(Bf t/mu1) and vy = (Ef/Bf)(cos(Bf t/mu1) − 1) satisfy the x-component of the equation of motion, mu1 dvx/dt = Ef + vy Bf. -/
theorem crossed_field_velocity_satisfies_x_equation (t mu1 Ef Bf vy : ℝ) (ht : 0 < t) (hmu1 : 0 < mu1) (hEf : 0 < Ef) (hBf : 0 < Bf)
    (evy : vy = Ef / Bf * (cos (Bf * t / mu1) - 1)) :
    mu1 * deriv (fun t ↦ Ef / Bf * sin (Bf * t / mu1)) t = Ef + vy * Bf := by
  subst evy
  have hder : HasDerivAt (fun t ↦ Ef / Bf * sin (Bf * t / mu1)) _ t :=
    (((hasDerivAt_id' _).const_mul Bf).div_const mu1).sin.const_mul (Ef / Bf)
  rw [hder.deriv]
  field_simp
  ring

/-- The same velocity components satisfy the y-component of the equation of motion, mu1 dvy/dt = −vx Bf. -/
theorem crossed_field_velocity_satisfies_y_equation (t mu1 Ef Bf vx : ℝ) (ht : 0 < t) (hmu1 : 0 < mu1) (hEf : 0 < Ef) (hBf : 0 < Bf)
    (evx : vx = Ef / Bf * sin (Bf * t / mu1)) :
    mu1 * deriv (fun t ↦ Ef / Bf * (cos (Bf * t / mu1) - 1)) t = (-vx) * Bf := by
  subst evx
  have hder : HasDerivAt (fun t ↦ Ef / Bf * (cos (Bf * t / mu1) - 1)) _ t :=
    ((((hasDerivAt_id' _).const_mul Bf).div_const mu1).cos.sub_const 1).const_mul (Ef / Bf)
  rw [hder.deriv]
  field_simp

/-- In scaled time, the velocity components of this motion satisfy dwx/dtau = Ef + wy Bf/√mu1. The mass-to-charge ratio appears in this equation only together with the magnetic field, as Bf/√mu1. -/
theorem scaled_velocity_satisfies_x_equation (tau mu1 Ef Bf wy : ℝ) (htau : 0 < tau) (hmu1 : 0 < mu1) (hEf : 0 < Ef) (hBf : 0 < Bf)
    (ewy : wy = √mu1 * (Ef / Bf * (cos (Bf * (√mu1 * tau) / mu1) - 1))) :
    deriv (fun tau ↦ √mu1 * (Ef / Bf * sin (Bf * (√mu1 * tau) / mu1))) tau = Ef + wy * Bf / √mu1 := by
  subst ewy
  have hder : HasDerivAt (fun tau ↦ √mu1 * (Ef / Bf * sin (Bf * (√mu1 * tau) / mu1))) _ tau :=
    (((((hasDerivAt_id' _).const_mul (√mu1)).const_mul Bf).div_const mu1).sin.const_mul (Ef / Bf)).const_mul (√mu1)
  rw [hder.deriv]
  field_simp
  rw [Real.sq_sqrt (by positivity)]
  ring

/-- In scaled time, the velocity components of the same motion satisfy dwy/dtau = −wx Bf/√mu1. -/
theorem scaled_velocity_satisfies_y_equation (tau mu1 Ef Bf wx : ℝ) (htau : 0 < tau) (hmu1 : 0 < mu1) (hEf : 0 < Ef) (hBf : 0 < Bf)
    (ewx : wx = √mu1 * (Ef / Bf * sin (Bf * (√mu1 * tau) / mu1))) :
    deriv (fun tau ↦ √mu1 * (Ef / Bf * (cos (Bf * (√mu1 * tau) / mu1) - 1))) tau = (-wx) * Bf / √mu1 := by
  subst ewx
  have hder : HasDerivAt (fun tau ↦ √mu1 * (Ef / Bf * (cos (Bf * (√mu1 * tau) / mu1) - 1))) _ tau :=
    ((((((hasDerivAt_id' _).const_mul (√mu1)).const_mul Bf).div_const mu1).cos.sub_const 1).const_mul (Ef / Bf)).const_mul (√mu1)
  rw [hder.deriv]
  grind

/-- An ion of ratio mu1 with kinetic energy per charge U + U(mu2 − mu1)/mu1 has the same product of path radius and magnetic field as an ion of ratio mu2 with kinetic energy per charge U. In the same magnetic field, their path radii are therefore equal. -/
theorem energy_offset_gives_equal_path_radius (mu1 mu2 U : ℝ) (hmu1 : 0 < mu1) (hmu2 : 0 < mu2) (hU : 0 < U) :
    √(2 * mu1 * (U + U * (mu2 - mu1) / mu1)) = √(2 * mu2 * U) := by
  field_simp
  ring

end IonMotionInStaticFieldsAnd
